import Mathlib

/-!
# Steady HF profile in the radial etching of a sacrificial oxide layer

Aqueous HF enters through a round hole of radius aa and etches an oxide layer outward between an inert disc and an inert substrate. The etch front is a cylinder of radius rr. HF moves by radial diffusion alone, with diffusion coefficient DD, and its profile is taken as steady at each front position. The HF concentration is held at c0 at the hole radius and is Csym at the front. The front moves at the speed kk · Csym, so kk is a speed per concentration, and bb is the amount of HF consumed per volume of oxide. The radial coordinate is rho, and log is the natural logarithm. The profile is C(rho) = c0 − (c0 − Csym) · log(rho/aa) / log(rr/aa), with Csym = c0 / (1 + (bb · kk / DD) · rr · log(rr/aa)).
-/

open Real

namespace SteadyHfProfileInTheRadial

/-- At the hole radius, the logarithmic HF profile takes the prescribed concentration c0. -/
theorem hf_profile_at_hole_radius_eq_c0 (rr aa kk DD bb c0 : ℝ) (hrr : 0 < rr) (haa : 0 < aa) (hkk : 0 < kk) (hDD : 0 < DD)
    (hbb : 0 < bb) (hc0 : 0 < c0) (hne : log (rr / aa) ≠ 0)
    (hne1 : 1 + bb * kk / DD * rr * log (rr / aa) ≠ 0) :
    c0 - (c0 - c0 / (1 + bb * kk / DD * rr * log (rr / aa))) * log (aa / aa) / log (rr / aa) = c0 := by
  norm_num

/-- For the logarithmic profile, the outward diffusive flux of HF at the etch front equals the rate at which the front consumes HF per area, bb · kk · Csym. -/
theorem diffusive_flux_at_front_eq_hf_consumption (rr aa kk DD bb c0 Csym : ℝ) (hrr : 0 < rr) (haa : 0 < aa) (hkk : 0 < kk) (hDD : 0 < DD)
    (hbb : 0 < bb) (hc0 : 0 < c0) (hne : 1 + bb * kk / DD * rr * log (rr / aa) ≠ 0)
    (hne1 : log (rr / aa) ≠ 0) (eCsym : Csym = c0 / (1 + bb * kk / DD * rr * log (rr / aa))) :
    (-DD) * deriv (fun rho ↦ c0 - (c0 - c0 / (1 + bb * kk / DD * rr * log (rr / aa))) * log (rho / aa) / log (rr / aa)) rr = bb * kk * Csym := by
  subst eCsym
  have hder : HasDerivAt (fun rho ↦ c0 - (c0 - c0 / (1 + bb * kk / DD * rr * log (rr / aa))) * log (rho / aa) / log (rr / aa)) _ rr :=
    (((((hasDerivAt_id' _).div_const aa).log (by positivity)).const_mul (c0 - c0 / (1 + bb * kk / DD * rr * log (rr / aa)))).div_const (log (rr / aa))).const_sub c0
  rw [hder.deriv]
  grind

end SteadyHfProfileInTheRadial
